import Mathlib

/-!
# Critical bias duty in a pulsed plasma etch: dependence on the deposition and removal rates

A silicon nitride layer on silicon is etched in a CH₃F/O₂ plasma with pulsed wafer bias. The duty d is the fraction of each period with bias on. On a given horizontal surface, nitride or silicon, a film grows at the net rate Dr > 0 with bias off and is removed at the net rate Er > 0 with bias on. Once the film is gone, the solid is etched, counted in film-equivalent thickness. Both rates are assumed constant within their phases, from cycle to cycle and over the film thicknesses reached. The mean net removal rate is then d·Er − (1 − d)·Dr, which vanishes at the critical duty d_c = Dr/(Dr + Er). Above d_c the solid is etched; below it film accumulates. The symbol r > 0 is a factor multiplying the deposition rate.
-/

open Real

namespace CriticalBiasDutyInAPulsed

/-- At fixed removal rate, the derivative of the critical duty d_c = Dr/(Dr + Er) with respect to the deposition rate Dr, multiplied by Dr, equals d_c(1 − d_c). -/
theorem critical_duty_sensitivity_to_deposition_rate (Er Dr : ℝ) (hEr : 0 < Er) (hDr : 0 < Dr) :
    Dr * deriv (fun Dr ↦ Dr / (Dr + Er)) Dr = Dr / (Dr + Er) * (1 - Dr / (Dr + Er)) := by
  have hder : HasDerivAt (fun Dr ↦ Dr / (Dr + Er)) _ Dr :=
    (hasDerivAt_id' _).fun_div ((hasDerivAt_id' _).add_const Er) (by positivity)
  rw [hder.deriv]
  field_simp

/-- At fixed deposition rate, the derivative of the critical duty d_c = Dr/(Dr + Er) with respect to the removal rate Er, multiplied by Er, equals −d_c(1 − d_c). -/
theorem critical_duty_sensitivity_to_removal_rate (Er Dr : ℝ) (hEr : 0 < Er) (hDr : 0 < Dr) :
    Er * deriv (fun Er ↦ Dr / (Dr + Er)) Er = (-Dr) / (Dr + Er) * (1 - Dr / (Dr + Er)) := by
  have hder : HasDerivAt (fun Er ↦ Dr / (Dr + Er)) _ Er :=
    (hasDerivAt_const _ Dr).fun_div ((hasDerivAt_id' _).const_add Dr) (by positivity)
  rw [hder.deriv]
  field_simp
  ring

/-- If the deposition rate is multiplied by r > 0 at fixed removal rate, the critical duty changes from d_c to r·d_c/(1 + (r − 1)·d_c), where the denominator is assumed nonzero. -/
theorem critical_duty_after_scaling_deposition_rate (r Er Dr : ℝ) (hr : 0 < r) (hEr : 0 < Er) (hDr : 0 < Dr)
    (hne : 1 + (r - 1) * Dr / (Dr + Er) ≠ 0) :
    r * Dr / (r * Dr + Er) = r * (Dr / (Dr + Er)) / (1 + (r - 1) * Dr / (Dr + Er)) := by
  grind

end CriticalBiasDutyInAPulsed
